import Mathlib

/-!
# Collinearity of dopant diffusion enhancements in a common defect environment

Dilute dopants A, B, C diffuse through rare, short-lived pairs with self-interstitials or vacancies, at fixed temperature and Fermi level. They share yI and yV, the time-averaged interstitial and vacancy concentrations divided by their equilibrium values (instantaneous where bt or rr appears). The enhancements ya, yb, yc (diffusivity over equilibrium diffusivity) are assumed to be f·yI + (1 − f)·yV, with f = fa, fb, fc the interstitial fractions of equilibrium diffusivity; ls = (fa − fc)/(fb − fc).

Further, da, db, dc are additive departures from these enhancements; mu, nu reparametrisation constants; bt the equilibrium share of dopant–interstitial pair decays by vacancy capture; rr the dimensionless strength of free-defect recombination; yS the normalised quasi-steady vacancy concentration; aa the initial interstitial supersaturation under oxidation, decaying with time t as aa/w, where w = (1 + t/t₀)^(1/4); th the paired dopant fraction; z dimensionless time.
-/

open Real

namespace CollinearityOfDopantDiffusionEnhancementsIn

/-- For z > 0, the paired fraction th = 1/21 + (1/101 − 1/21)·exp(−21z) satisfies (1/20)·d(th)/dz = 0.05·(1 − th) − th. This is the rate equation for a single pair type with lifetime 1/20 and a ratio of formation to decay rate coefficients of 0.05. -/
theorem exponential_relaxation_solves_pair_rate_equation_example (z th : ℝ) (hz : 0 < z) (eth : th = 1 / 21 + (1 / 101 - 1 / 21) * exp ((-21) * z)) :
    deriv (fun z ↦ 1 / 21 + (1 / 101 - 1 / 21) * exp ((-21) * z)) z / 20 = 5 / 100 * (1 - th) - th := by
  subst eth
  have hder : HasDerivAt (fun z ↦ 1 / 21 + (1 / 101 - 1 / 21) * exp ((-21) * z)) _ z :=
    (((hasDerivAt_id' _).const_mul (-21)).exp.const_mul (1 / 101 - 1 / 21)).const_add (1 / 21)
  rw [hder.deriv]
  ring

/-- For three dopants in a common defect environment, with fb ≠ fc and yb ≠ yc, the ratio (ya − yc)/(yb − yc) equals ls, which depends only on the interstitial fractions. -/
theorem enhancement_difference_ratio_eq_fraction_difference_ratio (yI yV fa fb fc ls ya yb yc : ℝ) (hyI : 0 < yI) (hyV : 0 < yV) (hfa : 0 < fa)
    (hfb : 0 < fb) (hfc : 0 < fc) (hne : fb - fc ≠ 0) (hne1 : yb - yc ≠ 0)
    (els : ls = (fa - fc) / (fb - fc)) (eya : ya = fa * yI + (1 - fa) * yV)
    (eyb : yb = fb * yI + (1 - fb) * yV) (eyc : yc = fc * yI + (1 - fc) * yV) :
    (ya - yc) / (yb - yc) = ls := by
  subst eyc eyb eya els
  grind

/-- If B and C have different interstitial fractions, the enhancement of A is the combination of those of B and C with weights ls and 1 − ls. -/
theorem enhancement_is_affine_combination_of_other_two (yI yV fa fb fc ls ya yb yc : ℝ) (hyI : 0 < yI) (hyV : 0 < yV) (hfa : 0 < fa)
    (hfb : 0 < fb) (hfc : 0 < fc) (hne : fb - fc ≠ 0) (els : ls = (fa - fc) / (fb - fc))
    (eya : ya = fa * yI + (1 - fa) * yV) (eyb : yb = fb * yI + (1 - fb) * yV)
    (eyc : yc = fc * yI + (1 - fc) * yV) :
    ls * yb + (1 - ls) * yc = ya := by
  subst eyc eyb eya els
  field_simp
  ring

/-- If da, db, dc are added to the three enhancements, the ratio of enhancement differences minus ls equals da − ls·db − (1 − ls)·dc divided by the shifted enhancement of B minus that of C, assumed nonzero. -/
theorem departure_from_collinearity_ratio (yI yV da db dc fa fb fc ls ya yb yc : ℝ) (hyI : 0 < yI) (hyV : 0 < yV) (hda : 0 < da)
    (hdb : 0 < db) (hdc : 0 < dc) (hfa : 0 < fa) (hfb : 0 < fb) (hfc : 0 < fc)
    (hne : fb - fc ≠ 0) (hne1 : yb + db - yc - dc ≠ 0) (els : ls = (fa - fc) / (fb - fc))
    (eya : ya = fa * yI + (1 - fa) * yV) (eyb : yb = fb * yI + (1 - fb) * yV)
    (eyc : yc = fc * yI + (1 - fc) * yV) :
    (ya + da - yc - dc) / (yb + db - yc - dc) - ls = (da - ls * db - (1 - ls) * dc) / (yb + db - yc - dc) := by
  subst eyc eyb eya els
  grind

/-- For positive mu and nu, the enhancement ya is unchanged when fa is replaced by mu·fa + nu, the slope yI − yV by (yI − yV)/mu, and the intercept yV by yV − (nu/mu)·(yI − yV). -/
theorem enhancement_invariant_under_affine_change_of_fraction (yI yV mu nu fa ya : ℝ) (hyI : 0 < yI) (hyV : 0 < yV) (hmu : 0 < mu) (hnu : 0 < nu)
    (hfa : 0 < fa) (eya : ya = fa * yI + (1 - fa) * yV) :
    yV - nu / mu * (yI - yV) + (mu * fa + nu) * (yI - yV) / mu = ya := by
  subst eya
  field_simp
  ring

/-- The enhancement ratio yc/yb minus the ratio of interstitial fractions fc/fb equals yV·(yb − yc)/(yb·(yb − yV)), provided the denominators are nonzero. -/
theorem enhancement_ratio_minus_fraction_ratio (yI yV fb fc yb yc : ℝ) (hyI : 0 < yI) (hyV : 0 < yV) (hfb : 0 < fb) (hfc : 0 < fc)
    (hne : yb ≠ 0) (hne1 : yb * (yb - yV) ≠ 0) (eyb : yb = fb * yI + (1 - fb) * yV)
    (eyc : yc = fc * yI + (1 - fc) * yV) :
    yc / yb - fc / fb = yV * (yb - yc) / (yb * (yb - yV)) := by
  subst eyc eyb
  grind

/-- The normalised vacancy concentration yS = (1 + rr)/(1 + rr·yI) satisfies the balance between resupply, 1 − yS, and net recombination with free interstitials, rr·(yI·yS − 1). -/
theorem vacancy_concentration_satisfies_quasi_steady_balance (yI rr yS : ℝ) (hyI : 0 < yI) (hrr : 0 < rr) (eyS : yS = (1 + rr) / (1 + rr * yI)) :
    1 - yS = rr * (yI * yS - 1) := by
  subst eyS
  field_simp
  ring

/-- At the normalised interstitial concentration 1 + aa/w, the quasi-steady normalised vacancy concentration equals 1 − b/(w + b), where b = rr·aa/(1 + rr). -/
theorem quasi_steady_vacancy_concentration_under_oxidation (w rr aa : ℝ) (hw : 0 < w) (hrr : 0 < rr) (haa : 0 < aa) :
    (1 + rr) / (1 + rr * (1 + aa / w)) = 1 - rr * aa / (1 + rr) / (w + rr * aa / (1 + rr)) := by
  field_simp
  ring

end CollinearityOfDopantDiffusionEnhancementsIn
